import Mathlib

/-!
# Roughness in random deposition: mean column height, arrivals and hops

Atoms land at random, independently and at constant flux on the columns of an initially flat substrate, stacking without voids or desorption. Without diffusion, the number of atoms in a column is Poisson distributed, with generating function exp(x(y − 1)), where x is the coverage in monolayers and y is the generating variable. Its y-derivative at y = 1 is the mean number of atoms per column.

The symbols u, v and s are the numbers of atoms in individual columns, that is, their heights in layers, treated as positive real numbers. For a substrate of three columns, roughness is measured by S, the sum of the squared deviations of u, v and s from their mean. If hops are allowed, the top atom of a column of height u can move onto another column of height v, leaving layer u and entering layer v + 1.
-/

open Real

namespace RoughnessInRandomDepositionMeanColumn

/-- For positive coverage x, the derivative of the Poisson generating function exp(x(y − 1)) with respect to y at y = 1, which is the mean number of atoms per column, equals x. -/
theorem generating_function_slope_eq_coverage (x : ℝ) (hx : 0 < x) :
    deriv (fun y ↦ exp (x * (y - 1))) 1 = x := by
  have hder : HasDerivAt (fun y ↦ exp (x * (y - 1))) _ 1 :=
    (((hasDerivAt_id' _).sub_const 1).const_mul x).exp
  rw [hder.deriv]
  norm_num

/-- For three columns, the sum S of the squared deviations from the mean height equals the sum of the squared heights minus one third of the square of the total number of atoms. -/
theorem three_column_roughness_from_sum_of_squares (u v s : ℝ) (hu : 0 < u) (hv : 0 < v) (hs : 0 < s) :
    (u - (u + v + s) / 3) ^ 2 + (v - (u + v + s) / 3) ^ 2 + (s - (u + v + s) / 3) ^ 2 = u ^ 2 + v ^ 2 + s ^ 2 - (u + v + s) ^ 2 / 3 := by
  ring

/-- When one atom lands on one of three columns with equal probability, S increases on average by 1 − 1/3, whatever the heights u, v and s. -/
theorem three_column_arrival_mean_roughness_increase (u v s : ℝ) (hu : 0 < u) (hv : 0 < v) (hs : 0 < s) :
    ((u + 1) ^ 2 + v ^ 2 + s ^ 2 + (u ^ 2 + (v + 1) ^ 2 + s ^ 2) + (u ^ 2 + v ^ 2 + (s + 1) ^ 2)) / 3 - (u + v + s + 1) ^ 2 / 3 - (u ^ 2 + v ^ 2 + s ^ 2 - (u + v + s) ^ 2 / 3) = 1 - 1 / 3 := by
  ring

/-- A hop from a column of height u onto a column of height v changes the sum of their squared heights by −2(u − (v + 1)), that is, by −2 times the number of layers the atom descends. -/
theorem hop_changes_sum_of_squares_by_minus_twice_descent (u v : ℝ) (hu : 0 < u) (hv : 0 < v) :
    (u - 1) ^ 2 + (v + 1) ^ 2 - u ^ 2 - v ^ 2 = (-2) * (u - (v + 1)) := by
  ring

end RoughnessInRandomDepositionMeanColumn
